import Mathlib

/-!
# Singlet and triplet cusp slopes and higher partial waves of an electron pair

Two electrons in s orbitals have separation r and midpoint at distance R from the nucleus (atomic units); x is the cosine between these vectors. Near coalescence, partial wave l of their pair function ψ₀ starts as cₗ(R)rˡPₗ(x), with Pₗ a Legendre polynomial. For correlation slope k, the rˡ⁻¹Pₗ term of the residual ψ₀/r − ∇ᵣ²(krψ₀) has coefficient cₗ times the factor 1−2(l+1)k. The rational generator uses k=1/2 for singlets (l=2m) and k=1/4 for triplets (l=2m+1).

For 1s2s pairs of unnormalised bare-nucleus orbitals with nuclear charge Z (3 for Li⁺), y=ZR. The singlet coefficients are d0=c₀ and d2=c₂/Z², the triplet coefficients d1=c₁/Z and d3=c₃/Z³. The symbols gS and gT denote the closed forms for d2/d0 and d3/d1. The residual factor and the expressions for d0, d1, d2 and d3 are taken as given.
-/

open Real

namespace SingletAndTripletCuspSlopesAnd

/-- For an even wave l = 2m with the singlet slope k = 1/2, the residual factor 1 − 2(l+1)k equals −2m. -/
theorem singlet_slope_residual_factor (m : ℝ) :
    1 - 2 * (2 * m + 1) * (1 / 2) = (-2) * m := by
  ring

/-- For an odd wave l = 2m+1 with the triplet slope k = 1/4, the residual factor 1 − 2(l+1)k equals −m. -/
theorem triplet_slope_residual_factor (m : ℝ) :
    1 - 2 * (2 * m + 2) * (1 / 4) = -m := by
  ring

/-- For y > 0 and y ≠ 2, that is, off the 2s node, the given 1s2s singlet coefficients have the ratio d2/d0 = (16 − 8y − y²)/(48y(2 − y)). -/
theorem singlet_1s2s_d_to_s_wave_ratio (y d0 d2 gS : ℝ) (hy : 0 < y) (hne : 48 * y * (2 - y) ≠ 0) (hne1 : d0 ≠ 0)
    (ed0 : d0 = (2 - y) * exp ((-3) * y / 2))
    (ed2 : d2 = (16 - 8 * y - y ^ 2) / (48 * y) * exp ((-3) * y / 2))
    (egS : gS = (16 - 8 * y - y ^ 2) / (48 * y * (2 - y))) :
    d2 / d0 = gS := by
  subst egS ed2 ed0
  field_simp

/-- For y > 0, the given 1s2s triplet coefficients have the ratio d3/d1 = (22 + y)/(240y). -/
theorem triplet_1s2s_f_to_p_wave_ratio (y d1 d3 gT : ℝ) (hy : 0 < y) (ed1 : d1 = y / 4 * exp ((-3) * y / 2))
    (ed3 : d3 = (22 + y) / 960 * exp ((-3) * y / 2)) (egT : gT = (22 + y) / (240 * y)) :
    d3 / d1 = gT := by
  subst egT ed3 ed1
  field_simp
  ring

end SingletAndTripletCuspSlopesAnd
